import Mathlib

/-!
# Plasma abatement before and after a vacuum pump: dilution by purge gas and absorbed power

A plasma destroys species A (such as CHF₃) before or after a pump adding A-free purge flow Qb to process flow Qa. Flows count molecules per second. The reactor has total inlet flow Q, volume Vol, absorbed power P and efficiency eta (fraction of A destroyed); Λ = ln(1/(1−eta)). A has flow F0 and mole fraction x0 at the inlet, f and x locally. Per unit volume, electrons of density ne in gas of density n destroy A at rate kd·ne·x·n and transfer the absorbed power Lc·ne·n to the gas, with constant coefficients kd and Lc. The energy constant is w = Lc/kd, called wb behind the pump. A is dilute and the reactor flow constant, except in the finite-concentration model: there A has energy-loss coefficient b·Lc, other species have Lc, and each destroyed molecule adds a net nu molecules.
-/

open Real

namespace PlasmaAbatementBeforeAndAfterA

/-- The apparent efficiency obtained by comparing the exhaust mole fraction (1−eta)·F0/(Qa+Qb) with the untreated mole fraction F0/Qa equals 1 − (1−eta)/D, where D = 1 + Qb/Qa is the dilution factor. -/
theorem apparent_efficiency_with_purge_dilution (Qa Qb F0 eta : ℝ) (hQa : 0 < Qa) (hQb : 0 < Qb) (hF0 : 0 < F0) (heta : 0 < eta) :
    1 - (1 - eta) * F0 / (Qa + Qb) / (F0 / Qa) = 1 - (1 - eta) / (1 + Qb / Qa) := by
  field_simp

/-- The destruction rate per volume divided by the absorbed power per volume equals x/w with w = Lc/kd. The electron density and the gas density cancel. -/
theorem molecules_destroyed_per_absorbed_energy (x kd Lc ne n : ℝ) (hx : 0 < x) (hkd : 0 < kd) (hLc : 0 < Lc) (hne : 0 < ne) (hn : 0 < n) :
    kd * ne * x * n / (Lc * ne * n) = x / (Lc / kd) := by
  field_simp

/-- The mole fraction x(P) = x0·exp(−P/(Q·w)), with P the power absorbed from the inlet onward, satisfies the plug-flow balance Q·dx/dP = −x/w. -/
theorem exponential_decay_satisfies_plug_flow_balance (x0 Q w P : ℝ) (hx0 : 0 < x0) (hQ : 0 < Q) (hw : 0 < w) (hP : 0 < P) :
    Q * deriv (fun P ↦ x0 * exp ((-P) / (Q * w))) P = (-x0) * exp ((-P) / (Q * w)) / w := by
  have hder : HasDerivAt (fun P ↦ x0 * exp ((-P) / (Q * w))) _ P :=
    ((hasDerivAt_id' _).fun_neg.div_const (Q * w)).exp.const_mul x0
  rw [hder.deriv]
  field_simp

/-- In a uniform reactor, the product of kd, the electron density P/(Lc·n·Vol) and the residence time n·Vol/Q equals P/(Q·w) with w = Lc/kd. The volume and the gas density cancel. -/
theorem decay_exponent_independent_of_volume_and_density (Q P kd Lc n Vol : ℝ) (hQ : 0 < Q) (hP : 0 < P) (hkd : 0 < kd) (hLc : 0 < Lc)
    (hn : 0 < n) (hVol : 0 < Vol) :
    kd * (P / (Lc * n * Vol)) * (n * Vol / Q) = P / (Q * (Lc / kd)) := by
  field_simp

/-- At fixed wb and eta, the derivative of the post-pump plug-flow power (Qa+Qb)·wb·Λ with respect to the purge flow Qb is wb·Λ. -/
theorem post_pump_power_per_unit_purge_flow (Qa Qb wb eta : ℝ) (hQa : 0 < Qa) (hQb : 0 < Qb) (hwb : 0 < wb) (heta : 0 < eta)
    (hne : 1 - eta ≠ 0) :
    deriv (fun Qb ↦ (Qa + Qb) * wb * log (1 / (1 - eta))) Qb = wb * log (1 / (1 - eta)) := by
  have hder : HasDerivAt (fun Qb ↦ (Qa + Qb) * wb * log (1 / (1 - eta))) _ Qb :=
    (((hasDerivAt_id' _).const_add Qa).mul_const wb).mul_const (log (1 / (1 - eta)))
  rw [hder.deriv]
  ring

/-- The power P = Q·w·eta/(1−eta) satisfies the balance Q·(x0 − x_out) = x_out·P/w of a perfectly stirred reactor with outlet mole fraction x_out = x0·(1−eta). -/
theorem stirred_reactor_power_satisfies_balance (x0 Q w eta : ℝ) (hx0 : 0 < x0) (hQ : 0 < Q) (hw : 0 < w) (heta : 0 < eta)
    (hne : 1 - eta ≠ 0) :
    Q * (x0 - x0 * (1 - eta)) = x0 * (1 - eta) * (Q * w * eta / (1 - eta)) / w := by
  field_simp
  ring

/-- In the finite-concentration model with positive nu and b, the local energy per destroyed molecule w·(Qc + b·f)/f, where Qc = Q + nu·(F0−f) − f is the flow of all species other than A, equals w·((Q + nu·F0)/f + b − 1 − nu). -/
theorem finite_concentration_local_energy_per_molecule_rearranged (Q w F0 f nu b : ℝ) (hQ : 0 < Q) (hw : 0 < w) (hF0 : 0 < F0) (hf : 0 < f) (hnu : 0 < nu)
    (hb : 0 < b) :
    w * (Q + nu * (F0 - f) - f + b * f) / f = w * ((Q + nu * F0) / f + b - 1 - nu) := by
  field_simp
  ring

/-- For positive nu and b, the finite-concentration plug-flow power w·((Q + nu·F0)·Λ + (b−1−nu)·eta·F0) equals the dilute power Q·w·Λ times 1 + δ, where δ = (F0/Q)·(nu·(1 − eta/Λ) + (b−1)·eta/Λ). -/
theorem finite_concentration_power_as_corrected_dilute_power (Q w F0 nu b eta : ℝ) (hQ : 0 < Q) (hw : 0 < w) (hF0 : 0 < F0) (hnu : 0 < nu)
    (hb : 0 < b) (heta : 0 < eta) (hne : 1 - eta ≠ 0) (hne1 : log (1 / (1 - eta)) ≠ 0) :
    w * ((Q + nu * F0) * log (1 / (1 - eta)) + (b - 1 - nu) * eta * F0) = Q * w * log (1 / (1 - eta)) * (1 + F0 / Q * (nu * (1 - eta / log (1 / (1 - eta))) + (b - 1) * eta / log (1 / (1 - eta)))) := by
  field_simp
  ring

end PlasmaAbatementBeforeAndAfterA
